import Mathlib

/-!
# Prediction variance of a Box-Behnken design on diagonals and axes

A full quadratic model (say, of copper plating thickness) is fitted by least squares to a Box-Behnken design in ks coded factors, without block effects, with uncorrelated errors of common variance σ². Each of Ms runs sets ss factors to ±1 and the rest to 0; ns centre runs are added. Summed over runs, Us = Σxᵢ², Ps = Σxᵢ⁴, Qs = Σxᵢ²xⱼ² (i ≠ j); ms is the runs' mean squared radius.

At a prediction point, qs is the squared radius and W the sum of the coordinates' fourth powers. The prediction variance σ²v is taken as given:

v = gs + qs/Us + (qs² − W)/(2Qs) + (W − qs²/ks)/(Ps − Qs).

Here gs = 1/(Ms + ns) + (qs − ms)²/T, with T = ns·ms² + Ms·(ss − ms)², comes from a straight-line fit in squared radius.
-/

open Real

namespace PredictionVarianceOfABoxBehnken

/-- For ns centre runs and Ms runs at squared radius ss, with mean squared radius ms = Ms·ss/(Ms + ns), the variance term from the straight-line fit in squared radius equals (1 − qs/ss)²/ns + (qs/ss)²/Ms. -/
theorem radial_variance_term_in_two_group_form (ss qs ns Ms ms : ℝ) (hss : 0 < ss) (hqs : 0 < qs) (hns : 0 < ns) (hMs : 0 < Ms)
    (hne : ns * ms ^ 2 + Ms * (ss - ms) ^ 2 ≠ 0) (ems : ms = Ms * ss / (Ms + ns)) :
    1 / (Ms + ns) + (qs - ms) ^ 2 / (ns * ms ^ 2 + Ms * (ss - ms) ^ 2) = (1 - qs / ss) ^ 2 / ns + (qs / ss) ^ 2 / Ms := by
  subst ems
  field_simp
  ring

/-- At the same squared radius qs and for Ps ≠ Qs, the expression for v on a diagonal (W = qs²/ks) minus that on an axis (W = qs²) equals (1 − 1/ks)·qs²·[1/(2Qs) − 1/(Ps − Qs)]. -/
theorem diagonal_minus_axis_variance_gap (Ps Qs Us ks qs gs : ℝ) (hPs : 0 < Ps) (hQs : 0 < Qs) (hUs : 0 < Us) (hks : 0 < ks)
    (hqs : 0 < qs) (hgs : 0 < gs) (hne : Ps - Qs ≠ 0) :
    gs + qs / Us + (qs ^ 2 - qs ^ 2 / ks) / (2 * Qs) + (qs ^ 2 / ks - qs ^ 2 / ks) / (Ps - Qs) - (gs + qs / Us + (qs ^ 2 - qs ^ 2) / (2 * Qs) + (qs ^ 2 - qs ^ 2 / ks) / (Ps - Qs)) = (1 - 1 / ks) * qs ^ 2 * (1 / (2 * Qs) - 1 / (Ps - Qs)) := by
  ring

end PredictionVarianceOfABoxBehnken
